import Mathlib

/-!
# Vacancy fraction of rocksalt (GeTe)ₙ(Sb₂Te₃)ₘ

A rocksalt crystal of composition (GeTe)ₙ(Sb₂Te₃)ₘ has equally many cation and anion sites. Te fills the anion sites; each cation site holds Ge, Sb or a vacancy. A formula unit has n Ge, 2m Sb and n + 3m Te atoms, with n, m positive (real in the theorems). Ge, Sb and Te have formal charges +2, +3, −2 and 2, 3, 4 valence p electrons. The vacancy fraction f is the share of cation sites that are empty, and s = m/(n + m) is the mole fraction of Sb₂Te₃. In the lever rule, N1 and N2 are the numbers of cation sites of two neutral crystals, and gv and tv are their vacancy fractions. In the last theorem alone, the anion sites are not all filled, and gv is the fraction of them left empty.
-/

open Real

namespace VacancyFractionOfRocksaltGeteSb

/-- With n + 2m Ge and Sb atoms on n + 3m cation sites, the empty fraction 1 − (n + 2m)/(n + 3m) equals m/(n + 3m). -/
theorem vacancy_fraction_from_site_count (n m : ℝ) (hn : 0 < n) (hm : 0 < m) :
    1 - (n + 2 * m) / (n + 3 * m) = m / (n + 3 * m) := by
  field_simp
  ring

/-- In a formula unit, the formal charge of the n Ge and 2m Sb atoms equals in magnitude that of the n + 3m Te atoms. -/
theorem formal_charges_balance (n m : ℝ) (hn : 0 < n) (hm : 0 < m) :
    2 * n + 3 * (2 * m) = 2 * (n + 3 * m) := by
  ring

/-- With f = m/(n + 3m), the ratio f/(2 − f) equals m/(2n + 5m), the number of vacancies per atom. -/
theorem vacancies_per_atom (n m : ℝ) (hn : 0 < n) (hm : 0 < m) (hne : 2 - m / (n + 3 * m) ≠ 0) :
    m / (n + 3 * m) / (2 - m / (n + 3 * m)) = m / (2 * n + 5 * m) := by
  grind

/-- With s = m/(n + m), the expression s/(1 + 2s) equals the vacancy fraction m/(n + 3m). -/
theorem vacancy_fraction_in_terms_of_mole_fraction (n m : ℝ) (hn : 0 < n) (hm : 0 < m) :
    m / (n + m) / (1 + 2 * (m / (n + m))) = m / (n + 3 * m) := by
  field_simp
  ring

/-- For s > 0, the derivative of the vacancy fraction s/(1 + 2s) with respect to the mole fraction s is 1/(1 + 2s)². -/
theorem derivative_of_vacancy_fraction (s : ℝ) (hs : 0 < s) :
    deriv (fun s ↦ s / (1 + 2 * s)) s = 1 / (1 + 2 * s) ^ 2 := by
  have hder : HasDerivAt (fun s ↦ s / (1 + 2 * s)) _ s :=
    (hasDerivAt_id' _).fun_div (((hasDerivAt_id' _).const_mul 2).const_add 1) (by positivity)
  rw [hder.deriv]
  ring

/-- For s > 0, the vacancy fraction s/(1 + 2s) minus the straight line s/3 joining its values for GeTe and Sb₂Te₃ equals 2s(1 − s)/(3(1 + 2s)). -/
theorem vacancy_fraction_minus_linear_interpolation (s : ℝ) (hs : 0 < s) :
    s / (1 + 2 * s) - s / 3 = 2 * s * (1 - s) / (3 * (1 + 2 * s)) := by
  field_simp
  ring

/-- For two crystals that together hold N1(1 − 3gv) + N2(1 − 3tv) units of GeTe and N1·gv + N2·tv units of Sb₂Te₃, the formula m/(n + 3m) applied to these totals gives the mean of gv and tv weighted by N1 and N2. -/
theorem lever_rule_for_vacancy_fraction (N1 N2 gv tv : ℝ) (hN1 : 0 < N1) (hN2 : 0 < N2) (hgv : 0 < gv) (htv : 0 < tv)
    (hne : N1 * (1 - 3 * gv) + N2 * (1 - 3 * tv) + 3 * (N1 * gv + N2 * tv) ≠ 0) :
    (N1 * gv + N2 * tv) / (N1 * (1 - 3 * gv) + N2 * (1 - 3 * tv) + 3 * (N1 * gv + N2 * tv)) = (N1 * gv + N2 * tv) / (N1 + N2) := by
  ring

/-- The valence p electrons of a formula unit, divided by its 2(n + 3m) sites including the vacant ones, come to 3 per site. -/
theorem three_p_electrons_per_site (n m : ℝ) (hn : 0 < n) (hm : 0 < m) :
    (2 * n + 3 * 2 * m + 4 * (n + 3 * m)) / (2 * (n + 3 * m)) = 3 := by
  field_simp
  ring

/-- The valence p electrons of a formula unit, divided by its 2n + 5m atoms, come to 6/(2 − f) per atom, where f = m/(n + 3m). -/
theorem p_electrons_per_atom (n m : ℝ) (hn : 0 < n) (hm : 0 < m) (hne : 2 - m / (n + 3 * m) ≠ 0) :
    (2 * n + 3 * 2 * m + 4 * (n + 3 * m)) / (2 * n + 5 * m) = 6 / (2 - m / (n + 3 * m)) := by
  grind

/-- With f = m/(n + 3m), the mean number 6(1 − f) of occupied sites among the six nearest neighbours of a Te atom equals 6(n + 2m)/(n + 3m). -/
theorem mean_occupied_neighbours_of_te (n m : ℝ) (hn : 0 < n) (hm : 0 < m) :
    6 * (1 - m / (n + 3 * m)) = 6 * (n + 2 * m) / (n + 3 * m) := by
  field_simp
  ring

/-- At the composition n = 3m, the vacancy fraction m/(n + 3m) equals 1/6. -/
theorem vacancy_fraction_one_sixth_at_n_eq_three_m (m : ℝ) (hm : 0 < m) :
    m / (3 * m + 3 * m) = 1 / 6 := by
  field_simp
  ring

/-- If a fraction gv of the anion sites is empty, so that the n + 2m Ge and Sb atoms of a formula unit share (n + 3m)/(1 − gv) cation sites, the cation vacancy fraction equals f₀ + gv(1 − f₀), where f₀ = m/(n + 3m). -/
theorem cation_vacancy_fraction_with_anion_vacancies (n m gv : ℝ) (hn : 0 < n) (hm : 0 < m) (hgv : 0 < gv) (hne : (n + 3 * m) / (1 - gv) ≠ 0)
    (hne1 : 1 - gv ≠ 0) :
    1 - (n + 2 * m) / ((n + 3 * m) / (1 - gv)) = m / (n + 3 * m) + gv * (1 - m / (n + 3 * m)) := by
  field_simp
  ring

end VacancyFractionOfRocksaltGeteSb
